import Mathlib

/-!
# Apparent activation energy of a Langmuir–Hinshelwood reaction

Gases A and B adsorb competitively on one kind of site in Langmuir equilibrium and react at the rate r = kθ_Aθ_B, where θ_A, θ_B are the coverages. Partial pressures are fixed. With t = RT, the apparent activation energy is t² ∂(ln r)/∂t. The adsorption enthalpies u of A and v of B and the activation energy w of the surface step are taken as constant; k = exp(−w/t), its constant prefactor omitted.

In the first two theorems, xa = a·exp(−u/t) and xb = b·exp(−v/t) are the products of adsorption constant and partial pressure for A and B, so a and b are pre-exponential factors times partial pressures. With D = 1 + xa + xb, the coverages are θ_A = xa/D and θ_B = xb/D. In the last theorem, a and b instead denote the coverages θ_A and θ_B.
-/

open Real

namespace ApparentActivationEnergyOfALangmuir

/-- At fixed pressures, t² times the t-derivative of the logarithm of the Langmuir denominator D equals (xa·u + xb·v)/D, the sum of the adsorption enthalpies weighted by the coverages. -/
theorem log_langmuir_denominator_derivative_eq_coverage_weighted_enthalpy (t a b u v xa xb D : ℝ) (ht : 0 < t) (ha : 0 < a) (hb : 0 < b)
    (exa : xa = a * exp ((-u) / t)) (exb : xb = b * exp ((-v) / t)) (eD : D = 1 + xa + xb) :
    t ^ 2 * deriv (fun t ↦ log (1 + a * exp ((-u) / t) + b * exp ((-v) / t))) t = (xa * u + xb * v) / D := by
  subst eD exb exa
  have hder : HasDerivAt (fun t ↦ log (1 + a * exp ((-u) / t) + b * exp ((-v) / t))) _ t :=
    (((((hasDerivAt_const _ (-u)).fun_div (hasDerivAt_id' _) (by positivity)).exp.const_mul a).const_add 1).fun_add (((hasDerivAt_const _ (-v)).fun_div (hasDerivAt_id' _) (by positivity)).exp.const_mul b)).log (by positivity)
  rw [hder.deriv]
  field_simp
  ring

/-- For the rate r = exp(−w/t)·xa·xb/D², the apparent activation energy t² ∂(ln r)/∂t equals w + (1 − 2θ_A)u + (1 − 2θ_B)v, with θ_A = xa/D and θ_B = xb/D. -/
theorem apparent_activation_energy_in_terms_of_coverages (t a b u v w xa xb D : ℝ) (ht : 0 < t) (ha : 0 < a) (hb : 0 < b)
    (exa : xa = a * exp ((-u) / t)) (exb : xb = b * exp ((-v) / t)) (eD : D = 1 + xa + xb) :
    t ^ 2 * deriv (fun t ↦ log (exp ((-w) / t) * (a * exp ((-u) / t)) * (b * exp ((-v) / t)) / (1 + a * exp ((-u) / t) + b * exp ((-v) / t)) ^ 2)) t = w + (1 - 2 * xa / D) * u + (1 - 2 * xb / D) * v := by
  subst eD exb exa
  have hder : HasDerivAt (fun t ↦ log (exp ((-w) / t) * (a * exp ((-u) / t)) * (b * exp ((-v) / t)) / (1 + a * exp ((-u) / t) + b * exp ((-v) / t)) ^ 2)) _ t :=
    (((((hasDerivAt_const _ (-w)).fun_div (hasDerivAt_id' _) (by positivity)).exp.fun_mul (((hasDerivAt_const _ (-u)).fun_div (hasDerivAt_id' _) (by positivity)).exp.const_mul a)).fun_mul (((hasDerivAt_const _ (-v)).fun_div (hasDerivAt_id' _) (by positivity)).exp.const_mul b)).fun_div ((((((hasDerivAt_const _ (-u)).fun_div (hasDerivAt_id' _) (by positivity)).exp.const_mul a).const_add 1).fun_add (((hasDerivAt_const _ (-v)).fun_div (hasDerivAt_id' _) (by positivity)).exp.const_mul b)).fun_pow 2) (by positivity)).log (by positivity)
  rw [hder.deriv]
  field_simp
  ring

/-- For coverages a and b, the adsorption terms (1 − 2a)u + (1 − 2b)v equal the empty fraction 1 − a − b times the sum of the adsorption enthalpies, minus the coverage difference a − b times the enthalpy difference u − v. -/
theorem adsorption_terms_via_empty_fraction_and_coverage_difference (a b u v : ℝ) (ha : 0 < a) (hb : 0 < b) :
    (1 - 2 * a) * u + (1 - 2 * b) * v = (1 - a - b) * (u + v) - (a - b) * (u - v) := by
  ring

end ApparentActivationEnergyOfALangmuir
